import Mathlib

/-!
# Optical gain between two bands with separate quasi-Fermi levels

In a pumped semiconductor, light drives transitions between a valence state at energy E₁ and a conduction state at E₂. Each band has a Fermi distribution, with quasi-Fermi levels F_v and F_c. The electron occupations are fa in the conduction state and fb in the valence state. At a common temperature T, a = (E₂ − F_c)/(k_B T) and b = (E₁ − F_v)/(k_B T).

For the case of two temperatures, Tc belongs to the conduction band and Tv to the valence band. The bands are parabolic with edges E_c and E_v at the same wave vector k, transitions conserve k, and electrons and holes have the same effective mass M1. The quasi-Fermi levels lie inside the bands, at the distances muc = F_c − E_c > 0 and muv = E_v − F_v > 0 from the edges.
-/

open Real

namespace OpticalGainBetweenTwoBandsWith

/-- The conduction-state occupation minus the valence-state occupation, written as a single fraction. Its numerator is exp b − exp a. -/
theorem fermi_occupation_difference (a b fa fb : ℝ) (efa : fa = 1 / (1 + exp a)) (efb : fb = 1 / (1 + exp b)) :
    fa - fb = (exp b - exp a) / ((1 + exp a) * (1 + exp b)) := by
  subst efb efa
  field_simp
  ring

/-- The probability that the upper state is full and the lower one empty, divided by the probability of the reverse, equals exp(b − a). -/
theorem emission_absorption_occupation_ratio (a b fa fb : ℝ) (hne : fb * (1 - fa) ≠ 0) (efa : fa = 1 / (1 + exp a))
    (efb : fb = 1 / (1 + exp b)) :
    fa * (1 - fb) / (fb * (1 - fa)) = exp (b - a) := by
  subst efb efa
  simp only [Real.exp_add, Real.exp_sub, Real.exp_neg]
  field_simp
  ring

/-- With equal masses and band temperatures Tc and Tv, the upper limit for gain, measured as photon energy above the band gap, differs from muc + muv by (muc − muv)(Tv − Tc)/(Tc + Tv). -/
theorem gain_limit_shift_for_equal_masses (M1 muc muv Tc Tv : ℝ) (hM1 : 0 < M1) (hmuc : 0 < muc) (hmuv : 0 < muv) (hTc : 0 < Tc)
    (hTv : 0 < Tv) :
    (muc / Tc + muv / Tv) / (M1 / (M1 + M1) / Tc + M1 / (M1 + M1) / Tv) - muc - muv = (muc - muv) * (Tv - Tc) / (Tc + Tv) := by
  field_simp
  ring

end OpticalGainBetweenTwoBandsWith
